import Mathlib

/-!
# Carrier profiles and radio-frequency dissipation in the intrinsic layer of a p-i-n diode

A forward-biased p-i-n diode has a one-dimensional, quasi-neutral intrinsic layer of width W, centred at x = 0. Electrons and holes share the mobility mus and lifetime ts, and recombine only inside the layer. qs is the elementary charge, Ls the diffusion length, Ls²/ts the diffusion constant D, and uu = W/(2·Ls), so the n⁺ face lies at x = uu·Ls. No hole current crosses it, so the hole density p must satisfy 2·qs·D·dp/dx = Js there. Js is the bias current density, or its signal amplitude in the small-signal profile. ss is a positive real parameter replacing the complex factor √(1+jω·ts) at angular frequency ω. Ns counts electrons plus holes per unit length, cur is the instantaneous radio-frequency (RF) current, and ww is an RF velocity common to both species. A carrier with velocity v dissipates the power qs·v²/mus.
-/

open Real

namespace CarrierProfilesAndRadioFrequencyDissipation

/-- The steady density p₀(x) = Js·ts/(2·qs·Ls) · cosh(x/Ls)/sinh(uu) satisfies the boundary condition 2·qs·D·dp₀/dx = Js at the n⁺ face x = uu·Ls. -/
theorem steady_profile_satisfies_boundary_condition_at_n_face (Ls ts qs Js uu : ℝ) (hLs : 0 < Ls) (hts : 0 < ts) (hqs : 0 < qs) (hJs : 0 < Js)
    (huu : 0 < uu) :
    2 * qs * (Ls ^ 2 / ts) * deriv (fun x ↦ Js * ts / (2 * qs * Ls) * cosh (x / Ls) / sinh uu) (uu * Ls) = Js := by
  have hder : HasDerivAt (fun x ↦ Js * ts / (2 * qs * Ls) * cosh (x / Ls) / sinh uu) _ (uu * Ls) :=
    (((hasDerivAt_id' _).div_const Ls).cosh.const_mul (Js * ts / (2 * qs * Ls))).div_const (sinh uu)
  rw [hder.deriv]
  field_simp

/-- For holes and electrons, each numbering Ns/2 per unit length, with RF velocities ww + cur/(qs·Ns) and ww − cur/(qs·Ns), the power dissipated per unit length equals the current term cur²/(qs·mus·Ns) plus the common-velocity term qs·Ns·ww²/mus. -/
theorem rf_dissipation_splits_into_current_and_common_velocity_terms (qs Ns mus cur ww : ℝ) (hqs : 0 < qs) (hNs : 0 < Ns) (hmus : 0 < mus) (hcur : 0 < cur) :
    qs * Ns / (2 * mus) * ((ww + cur / (qs * Ns)) ^ 2 + (ww - cur / (qs * Ns)) ^ 2) = cur ^ 2 / (qs * mus * Ns) + qs * Ns * ww ^ 2 / mus := by
  field_simp
  ring

end CarrierProfilesAndRadioFrequencyDissipation
